import Mathlib

/-!
# Continuity of normal displacement for a dielectric sphere above a flat substrate

A neutral sphere of radius a lies in vacuum above a flat substrate. Both media are homogeneous and isotropic, and fields are quasistatic. At each surface the potential and the normal displacement are continuous.

For the sphere, e is its relative permittivity and L the multipole order. An applied potential with radial part C·r^L, r measured from the centre, induces outside a potential with radial part −β·a^(2L+1)·C/r^(L+1), where β = L(e − 1)/(Le + L + 1). By continuity, the potential inside is 1 − β times the applied one.

For the substrate, e is instead the substrate's relative permittivity. It returns −b times the mirror image of the sphere's induced potential, where b = (e − 1)/(e + 1). By continuity, the potential within it is 1 − b times that induced potential.

In the theorems, e and L are positive real numbers.
-/

open Real

namespace ContinuityOfNormalDisplacementForA

/-- The sphere's multipole coefficient β = L(e − 1)/(Le + L + 1) satisfies eL(1 − β) = L + (L + 1)β, the equation for continuity of normal displacement at the sphere's surface. -/
theorem sphere_multipole_coefficient_matches_normal_displacement (e L : ℝ) (he : 0 < e) (hL : 0 < L) :
    e * L * (1 - L * (e - 1) / (L * e + L + 1)) = L + (L + 1) * L * (e - 1) / (L * e + L + 1) := by
  field_simp
  ring

/-- For a substrate of relative permittivity e, the image coefficient b = (e − 1)/(e + 1) satisfies e(1 − b) = 1 + b, the equation for continuity of normal displacement at the substrate's surface. -/
theorem substrate_image_coefficient_matches_normal_displacement (e : ℝ) (he : 0 < e) :
    e * (1 - (e - 1) / (e + 1)) = 1 + (e - 1) / (e + 1) := by
  field_simp
  ring

end ContinuityOfNormalDisplacementForA
